import Mathlib

/-!
# Ac loss and loss susceptibility of a slab and a cylinder in the Bean model

A type-II superconductor, an infinite slab or long cylinder, lies in a parallel ac field of amplitude Hm. The Bean critical-state model assumes a uniform, field-independent critical current density Jc, with no lower critical field or surface barrier. The penetration field Hp is Jc times the slab's half-width or the cylinder's radius; hh = Hm/Hp is the reduced amplitude. The model's loss per cycle and unit volume, Q, is taken as given. Q/(μ₀Hp²) equals:

slab: 2hh³/3 for hh ≤ 1, and 2hh(1 − 2/(3hh)) for hh ≥ 1;
cylinder: (4/3)hh³(1 − hh/2) for hh ≤ 1, and (4/3)hh(1 − 1/(2hh)) for hh ≥ 1.

The loss component of the susceptibility is χ″ = Q/(πμ₀Hm²), that is, Q/(μ₀Hp²) divided by π·hh². The theorems are identities for these expressions, for positive hh, Hp and Hm. The derivative is with respect to Hp at fixed Hm.
-/

open Real

namespace AcLossAndLossSusceptibilityOf

/-- The slab's expression for Q/(μ₀Hp²) above full penetration, divided by π·hh², gives χ″ = (2/π)(1/hh − 2/(3hh²)). -/
theorem slab_loss_susceptibility_above_full_penetration (hh : ℝ) (hhh : 0 < hh) :
    2 * hh * (1 - 2 / (3 * hh)) / (π * hh ^ 2) = 2 / π * (1 / hh - 2 / (3 * hh ^ 2)) := by
  field_simp

/-- The cylinder's expression for Q/(μ₀Hp²) below full penetration, divided by π·hh², gives χ″ = 2(2hh − hh²)/(3π). -/
theorem cylinder_loss_susceptibility_below_full_penetration (hh : ℝ) (hhh : 0 < hh) :
    4 / 3 * hh ^ 3 * (1 - hh / 2) / (π * hh ^ 2) = 2 * (2 * hh - hh ^ 2) / (3 * π) := by
  field_simp
  ring

/-- The cylinder's expression for Q/(μ₀Hp²) above full penetration, divided by π·hh², gives χ″ = 2(2/hh − 1/hh²)/(3π). -/
theorem cylinder_loss_susceptibility_above_full_penetration (hh : ℝ) (hhh : 0 < hh) :
    4 / 3 * hh * (1 - 1 / (2 * hh)) / (π * hh ^ 2) = 2 * (2 / hh - 1 / hh ^ 2) / (3 * π) := by
  field_simp
  ring

/-- For the slab's expression below full penetration, Q/μ₀ = 2Hm³/(3Hp), Hp times the derivative with respect to Hp at fixed Hm equals −Q/μ₀. -/
theorem slab_loss_sensitivity_to_penetration_field_below_full_penetration (Hp Hm : ℝ) (hHp : 0 < Hp) (hHm : 0 < Hm) :
    Hp * deriv (fun Hp ↦ 2 * Hm ^ 3 / (3 * Hp)) Hp = (-2) * Hm ^ 3 / (3 * Hp) := by
  have hder : HasDerivAt (fun Hp ↦ 2 * Hm ^ 3 / (3 * Hp)) _ Hp :=
    (hasDerivAt_const _ (2 * Hm ^ 3)).fun_div ((hasDerivAt_id' _).const_mul 3) (by positivity)
  rw [hder.deriv]
  field_simp
  ring

end AcLossAndLossSusceptibilityOf
